import Mathlib

/-!
# Spin susceptibility of an electron gas with screened exchange: derivatives of the exchange integrand

A paramagnetic electron gas at zero temperature on a uniform neutralising background is treated in the Hartree–Fock approximation. The interaction is v(q) = e²/[ε₀(q² + κ²)], with the screening wave number κ held fixed as the spins polarise. The spin susceptibility χ and its Pauli value χ_P then obey χ_P/χ = 1 − I, where I is the integral of l·x/(x + w·l) over x from 0 to 1.

Here x = sin²(θ/2), with θ the angle between two wave vectors on the Fermi surface. The coupling is l = α·r_s/π, with α = (4/(9π))^(1/3) and r_s the Wigner–Seitz radius in Bohr radii. The screening ratio is w = κ²/κ_TF², with κ_TF the Thomas–Fermi wave number, so w = 1 is Thomas–Fermi screening. The theorems give the partial derivatives of the integrand of I for positive x, l and w.
-/

open Real

namespace SpinSusceptibilityOfAnElectronGas

/-- At fixed x and screening ratio w, the derivative of the exchange integrand l·x/(x + w·l) with respect to the coupling l is x²/(x + w·l)², for positive x, l and w. -/
theorem exchange_integrand_deriv_coupling (x l w : ℝ) (hx : 0 < x) (hl : 0 < l) (hw : 0 < w) :
    deriv (fun l ↦ l * x / (x + w * l)) l = x ^ 2 / (x + w * l) ^ 2 := by
  have hder : HasDerivAt (fun l ↦ l * x / (x + w * l)) _ l :=
    ((hasDerivAt_id' _).mul_const x).fun_div (((hasDerivAt_id' _).const_mul w).const_add x) (by positivity)
  rw [hder.deriv]
  ring

/-- At fixed x and coupling l, the derivative of the exchange integrand l·x/(x + w·l) with respect to the screening ratio w is −l²·x/(x + w·l)², for positive x, l and w. -/
theorem exchange_integrand_deriv_screening_ratio (x l w : ℝ) (hx : 0 < x) (hl : 0 < l) (hw : 0 < w) :
    deriv (fun w ↦ l * x / (x + w * l)) w = (-l ^ 2) * x / (x + w * l) ^ 2 := by
  have hder : HasDerivAt (fun w ↦ l * x / (x + w * l)) _ w :=
    (hasDerivAt_const _ (l * x)).fun_div (((hasDerivAt_id' _).mul_const l).const_add x) (by positivity)
  rw [hder.deriv]
  ring

end SpinSusceptibilityOfAnElectronGas
